import Mathlib

/-!
# Curvature of the Kohn–Sham energy when two levels share added electrons

In Kohn–Sham theory with fractional occupations, the self-consistent energy E satisfies ∂E/∂f_i = ε_i, where f_i is the occupation of level i and ε_i its eigenvalue. Two partly filled levels i and j have equal eigenvalues, and all other occupations are fixed. The symbols are the second derivatives ua = ∂²E/∂f_i², ub = ∂²E/∂f_j² and uc = ∂²E/∂f_i∂f_j, including orbital relaxation. The combination Γ = ua + ub − 2·uc is the curvature for transferring electrons between the levels. When dN = df_i + df_j electrons are added and the eigenvalues stay equal, level i takes the share (ub − uc)/Γ and level j the rest. The theorems are algebraic identities for the resulting charging curvature d²E/dN². They assume that ua, ub and uc are positive and that Γ is nonzero.
-/

open Real

namespace CurvatureOfTheKohnShamEnergy

/-- With the share s = (ub − uc)/Γ in level i and 1 − s in level j, the curvature ua·s² + 2·uc·s·(1 − s) + ub·(1 − s)² equals (ua·ub − uc²)/Γ. -/
theorem curvature_along_shared_filling (ua ub uc : ℝ) (hua : 0 < ua) (hub : 0 < ub) (huc : 0 < uc) (hne : ua + ub - 2 * uc ≠ 0) :
    ua * ((ub - uc) / (ua + ub - 2 * uc)) ^ 2 + 2 * uc * ((ub - uc) / (ua + ub - 2 * uc)) * (1 - (ub - uc) / (ua + ub - 2 * uc)) + ub * (1 - (ub - uc) / (ua + ub - 2 * uc)) ^ 2 = (ua * ub - uc ^ 2) / (ua + ub - 2 * uc) := by
  grind

/-- The curvature for shared filling, (ua·ub − uc²)/Γ, equals the curvature ua for filling level i alone minus (ua − uc)²/Γ. -/
theorem shared_curvature_eq_single_level_curvature_minus_correction (ua ub uc : ℝ) (hua : 0 < ua) (hub : 0 < ub) (huc : 0 < uc) (hne : ua + ub - 2 * uc ≠ 0) :
    ua - (ua - uc) ^ 2 / (ua + ub - 2 * uc) = (ua * ub - uc ^ 2) / (ua + ub - 2 * uc) := by
  grind

end CurvatureOfTheKohnShamEnergy
